import Mathlib

/-!
# Sensitivity of a ⟨100⟩ compensation beam in etched silicon to mask rotation and wafer thickness

A (100) silicon wafer is etched through its thickness Hs. A non-etching mask beam of width w along ⟨100⟩ shields a convex corner. The vertical {100} walls beneath it recede at the floor's rate (the factors 1 in the formulas). With the beam rotated by a small angle dl ≥ 0 (radians), each wall is modelled as a staircase of {100} and {410} facets, undisturbed by the beam's ends, and recedes by cos dl + s·sin dl per unit depth. Here s = √17·k − 4 is the steps' speed along the wall relative to the floor rate, and k is the {410}/{100} rate ratio. In the meeting-depth theorem, however, k denotes s itself. The margin, w − 2·Hs·(cos dl + s·sin dl), is the beam width left at depth Hs, negative if the walls meet early.
-/

open Real

namespace SensitivityOfACompensationBeamIn

/-- For a beam of width 2·Hs, the walls meet short of the depth Hs by Hs − Hs/(cos dl + k·sin dl), where k is the relative step speed s. The derivative of this expression with respect to the rotation angle dl at dl = 0 is k·Hs. -/
theorem meeting_depth_shortfall_slope_in_rotation (k Hs : ℝ) (hk : 0 < k) (hHs : 0 < Hs) (hne : cos 0 + k * sin 0 ≠ 0) :
    deriv (fun dl ↦ Hs - Hs / (cos dl + k * sin dl)) 0 = k * Hs := by
  have hder : HasDerivAt (fun dl ↦ Hs - Hs / (cos dl + k * sin dl)) _ 0 :=
    ((hasDerivAt_const _ Hs).fun_div ((hasDerivAt_id' _).cos.fun_add ((hasDerivAt_id' _).sin.const_mul k)) (by positivity)).const_sub Hs
  rw [hder.deriv]
  simp
  ring

/-- For an unrotated beam of fixed mask width w whose walls recede at the floor's rate, the derivative of the margin with respect to the wafer thickness Hs is −2. -/
theorem aligned_margin_slope_in_thickness (k w Hs : ℝ) (hk : 0 < k) (hw : 0 < w) (hHs : 0 < Hs) :
    deriv (fun Hs ↦ w - 2 * Hs * (1 * cos 0 + (√17 * k - 4 * 1) * sin 0)) Hs = -2 := by
  have hder : HasDerivAt (fun Hs ↦ w - 2 * Hs * (1 * cos 0 + (√17 * k - 4 * 1) * sin 0)) _ Hs :=
    (((hasDerivAt_id' _).const_mul 2).mul_const (1 * cos 0 + (√17 * k - 4 * 1) * sin 0)).const_sub w
  rw [hder.deriv]
  norm_num

/-- With {100} walls receding at the floor's rate and k the {410}/{100} rate ratio, the margin expression for dl ≥ 0 has derivative −2·(√17·k − 4)·Hs with respect to the rotation angle dl at dl = 0. -/
theorem margin_slope_in_rotation (k w Hs : ℝ) (hk : 0 < k) (hw : 0 < w) (hHs : 0 < Hs) :
    deriv (fun dl ↦ w - 2 * Hs * (1 * cos dl + (√17 * k - 4 * 1) * sin dl)) 0 = (-2) * (√17 * k - 4) * Hs := by
  have hder : HasDerivAt (fun dl ↦ w - 2 * Hs * (1 * cos dl + (√17 * k - 4 * 1) * sin dl)) _ 0 :=
    ((((hasDerivAt_id' _).cos.const_mul 1).fun_add ((hasDerivAt_id' _).sin.const_mul (√17 * k - 4 * 1))).const_mul (2 * Hs)).const_sub w
  rw [hder.deriv]
  simp
  ring

end SensitivityOfACompensationBeamIn
